import Mathlib

/-!
# Dark and bright states near the Friedrich–Wintgen condition

Two orthonormal levels with Hamiltonian H₀ = [[E1, V], [V, E2]] (real energies E1, E2, real direct coupling V) decay into one flat continuum through constant couplings w1/√(2π) and w2/√(2π), with w1, w2 > 0 and ħ = 1. Their individual widths are Ga = w1² and Gb = w2²; Gt = Ga + Gb and gg = w1·w2. The dark state d = (w2, −w1)/√Gt has no coupling to the continuum; the bright state is b = (w1, w2)/√Gt. Their energies are Ed = dᵀH₀d and Eb = bᵀH₀b, and their mutual coupling is dᵀH₀b. The theorems take the explicit expressions for these matrix elements as given. The Friedrich–Wintgen condition for a bound state in the continuum holds when E1 − E2 equals De0 = V(Ga − Gb)/gg. The detuning is xs = E1 − E2 − De0, qs = −2V/gg is the dimensionless coupling, and Dx abbreviates −qs·Gt/2 + (Ga − Gb)·xs/Gt.
-/

open Real

namespace DarkAndBrightStatesNearThe

/-- The energy separation Eb − Ed of the bright and dark states equals ((Ga − Gb)(E1 − E2) + 4·gg·V)/Gt. -/
theorem bright_dark_separation_in_terms_of_level_separation (w1 w2 E1 E2 V Ga Gb Gt gg Eb Ed : ℝ) (hw1 : 0 < w1) (hw2 : 0 < w2) (eGa : Ga = w1 ^ 2)
    (eGb : Gb = w2 ^ 2) (eGt : Gt = Ga + Gb) (egg : gg = w1 * w2)
    (eEb : Eb = (Ga * E1 + Gb * E2 + 2 * gg * V) / Gt)
    (eEd : Ed = (Gb * E1 + Ga * E2 - 2 * gg * V) / Gt) :
    Eb - Ed = ((Ga - Gb) * (E1 - E2) + 4 * gg * V) / Gt := by
  subst eEd eEb egg eGt eGb eGa
  ring

/-- For E1 = E2 + De0 + xs, the coupling between the dark and bright states, (gg·(E1 − E2) − V(Ga − Gb))/Gt, equals gg·xs/Gt. -/
theorem dark_bright_coupling_proportional_to_detuning (w1 w2 E2 V xs Ga Gb gg De0 Gt : ℝ) (hw1 : 0 < w1) (hw2 : 0 < w2) (eGa : Ga = w1 ^ 2)
    (eGb : Gb = w2 ^ 2) (egg : gg = w1 * w2) (eDe0 : De0 = V * (Ga - Gb) / gg)
    (eGt : Gt = Ga + Gb) :
    (w1 * w2 * (E2 + De0 + xs - E2) - V * (w1 ^ 2 - w2 ^ 2)) / (w1 ^ 2 + w2 ^ 2) = gg * xs / Gt := by
  subst eGt eDe0 egg eGb eGa
  field_simp
  ring

/-- For E1 = E2 + De0 + xs, the energy of the bright state minus that of the dark state equals −qs·Gt/2 + (Ga − Gb)·xs/Gt. -/
theorem bright_dark_separation_in_terms_of_detuning (w1 w2 E2 V xs Ga Gb gg De0 Gt qs Dx : ℝ) (hw1 : 0 < w1) (hw2 : 0 < w2)
    (eGa : Ga = w1 ^ 2) (eGb : Gb = w2 ^ 2) (egg : gg = w1 * w2)
    (eDe0 : De0 = V * (Ga - Gb) / gg) (eGt : Gt = Ga + Gb) (eqs : qs = (-2) * V / gg)
    (eDx : Dx = (-qs) * Gt / 2 + (Ga - Gb) * xs / Gt) :
    (w1 ^ 2 * (E2 + De0 + xs) + w2 ^ 2 * E2 + 2 * (w1 * w2) * V) / (w1 ^ 2 + w2 ^ 2) - (w2 ^ 2 * (E2 + De0 + xs) + w1 ^ 2 * E2 - 2 * (w1 * w2) * V) / (w1 ^ 2 + w2 ^ 2) = Dx := by
  subst eDx eqs eGt eDe0 egg eGb eGa
  field_simp
  ring

end DarkAndBrightStatesNearThe
